import Mathlib

/-!
# Quality factors and inductor reactance of a lossless π matching network

A source resistance R₁ and a load R₂ < R₁, shunted by capacitors C₁ and C₂, are joined by an inductor L. The elements are lumped and linear, and the capacitors and inductor are lossless. At the design frequency ω₀, end i has quality factor Qᵢ = ω₀RᵢCᵢ and an impedance with real part Rᵢ/(1 + Qᵢ²). A match requires both real parts to equal one virtual resistance Rᵥ, and the inductor reactance X = ω₀L to equal Rᵥ(Q₁ + Q₂).

In the theorems, rs is the resistance ratio R₁/R₂, p = √(rs − 1) is the source-side quality factor of the L-section (C₂ = 0), q is Q₂, and Q1s is Q₁, taken by hypothesis as √(p² + rs·q²). Qa and Qb are Q₁ and Q₂. The quantities p, q, Qa and Qb are assumed positive.
-/

open Real

namespace QualityFactorsAndInductorReactanceOf

/-- With Q₁ = √(p² + rs·q²), the real parts of the two end impedances, in units of R₂, are equal: rs/(1 + Q₁²) = 1/(1 + q²). -/
theorem end_impedances_have_equal_real_parts (p q rs Q1s : ℝ) (hp : 0 < p) (hq : 0 < q) (ers : rs = 1 + p ^ 2)
    (eQ1s : Q1s = √(p ^ 2 + rs * q ^ 2)) :
    rs / (1 + Q1s ^ 2) = 1 / (1 + q ^ 2) := by
  subst eQ1s ers
  field_simp
  rw [Real.sq_sqrt (by positivity)]
  ring

/-- The square of the source-side quality factor exceeds the square of the load-side quality factor q by (rs − 1)(1 + q²). -/
theorem source_quality_factor_sq_in_terms_of_resistance_ratio (p q rs Q1s : ℝ) (hp : 0 < p) (hq : 0 < q) (ers : rs = 1 + p ^ 2)
    (eQ1s : Q1s = √(p ^ 2 + rs * q ^ 2)) :
    Q1s ^ 2 = q ^ 2 + (rs - 1) * (1 + q ^ 2) := by
  subst eQ1s ers
  rw [Real.sq_sqrt (by positivity)]
  ring

/-- The expression (1 + Q₁²)(1 + Q₂²)/(Q₁ + Q₂)², which is R₁R₂/X² for a matched network, equals 1 plus the square of (1 − Q₁Q₂)/(Q₁ + Q₂). -/
theorem resistance_product_over_reactance_sq_eq_one_add_square (Qa Qb : ℝ) (hQa : 0 < Qa) (hQb : 0 < Qb) :
    (1 + Qa ^ 2) * (1 + Qb ^ 2) / (Qa + Qb) ^ 2 = 1 + ((1 - Qa * Qb) / (Qa + Qb)) ^ 2 := by
  field_simp
  ring

end QualityFactorsAndInductorReactanceOf
